import Mathlib

/-!
# Neck growth between two equal spheres by surface diffusion

Two equal spheres of radius R touch at a point and grow a neck of radius x by surface diffusion alone, their centres staying 2R apart. The neck profile is a circular arc tangent to both spheres, without a grain-boundary groove. Its radius is rho, and rho0 is the leading-order form of rho for x ≪ R. The atomic flux is linear in the gradient of the chemical potential, whose drop between sphere and neck is taken over a surface length rho0 on each side. The coefficient B is Ds·δ·γ·Ω/(kB·T), with surface diffusivity Ds, thickness δ of the diffusing layer, surface energy γ, atomic volume Ω, Boltzmann constant kB and absolute temperature T. To leading order, material reaches the neck at the volume rate 4πxB/rho0², and the neck volume is πx⁴/(2R).
-/

open Real

namespace NeckGrowthBetweenTwoEqualSpheres

/-- The arc radius x²/(2(R − x)) satisfies the tangency condition (x + rho)² + R² = (R + rho)² between the neck arc and the spheres. -/
theorem neck_arc_radius_satisfies_tangency (x R rho : ℝ) (hx : 0 < x) (hR : 0 < R) (hne : 2 * (R - x) ≠ 0)
    (erho : rho = x ^ 2 / (2 * (R - x))) :
    (x + rho) ^ 2 + R ^ 2 = (R + rho) ^ 2 := by
  subst erho
  grind

/-- With the leading-order arc radius x²/(2R), the volume rate 4πxB/rho0² at which material reaches the neck equals 16πBR²/x³. -/
theorem volume_supply_rate_in_terms_of_neck_radius (x R B rho0 : ℝ) (hx : 0 < x) (hR : 0 < R) (hB : 0 < B) (erho0 : rho0 = x ^ 2 / (2 * R)) :
    4 * π * x * B / rho0 ^ 2 = 16 * π * B * R ^ 2 / x ^ 3 := by
  subst erho0
  field_simp
  ring

/-- The volume supply rate divided by the derivative of the neck volume πx⁴/(2R) with respect to the neck radius equals 8BR³/x⁶. This quotient is the leading-order growth rate of the neck radius. -/
theorem supply_rate_over_volume_derivative_eq_neck_growth_rate (x R B rho0 : ℝ) (hx : 0 < x) (hR : 0 < R) (hB : 0 < B)
    (hne : deriv (fun x ↦ π * x ^ 4 / (2 * R)) x ≠ 0) (erho0 : rho0 = x ^ 2 / (2 * R)) :
    4 * π * x * B / rho0 ^ 2 / deriv (fun x ↦ π * x ^ 4 / (2 * R)) x = 8 * B * R ^ 3 / x ^ 6 := by
  subst erho0
  have hder : HasDerivAt (fun x ↦ π * x ^ 4 / (2 * R)) _ x :=
    (((hasDerivAt_id' _).fun_pow 4).const_mul π).div_const (2 * R)
  rw [hder.deriv]
  field_simp
  ring

end NeckGrowthBetweenTwoEqualSpheres
